import Mathlib

/-!
# Laser doping of silicon with finite surface exchange: Laplace-transform identities

Laser pulses melt a silicon layer of depth d, initially free of phosphorus, under PCl₃ gas. Phosphorus diffuses with constant coefficient D, only during melting, and cannot cross the bottom. The inward surface flux is h(C_s − C), with concentration C, escape velocity h and balance concentration C_s.

In the theorems, z is the depth divided by d, ep is ε = D/(hd), and q is the positive square root of the Laplace variable conjugate to θ = Dt/d², with t the accumulated melt time. For u = C/C_s the surface condition is u − ε ∂u/∂z = 1 at z = 0; ε = 0 holds the surface at C_s.

The transforms of u and of the reduced dose F (u integrated over the layer) are taken as given: ũ = cosh[q(1 − z)]/[q²(cosh q + εq sinh q)] and F̃ = tanh q/[q³(1 + εq tanh q)].
-/

open Real

namespace LaserDopingOfSiliconWithFinite

/-- For q > 0 and ε > 0, the transformed concentration profile ũ satisfies the transformed surface condition ũ − ε ∂ũ/∂z = 1/q² at z = 0. -/
theorem transformed_profile_satisfies_surface_condition (q ep : ℝ) (hq : 0 < q) (hep : 0 < ep) :
    cosh (q * (1 - 0)) / (q ^ 2 * (cosh q + ep * q * sinh q)) - ep * deriv (fun z ↦ cosh (q * (1 - z)) / (q ^ 2 * (cosh q + ep * q * sinh q))) 0 = 1 / q ^ 2 := by
  have hder : HasDerivAt (fun z ↦ cosh (q * (1 - z)) / (q ^ 2 * (cosh q + ep * q * sinh q))) _ 0 :=
    (((hasDerivAt_id' _).const_sub 1).const_mul q).cosh.div_const (q ^ 2 * (cosh q + ep * q * sinh q))
  rw [hder.deriv]
  field_simp
  ring

/-- For q > 0, the derivative of the transformed dose F̃ with respect to ε, taken at the held surface ε = 0, is −tanh²q/q². -/
theorem transformed_dose_derivative_in_epsilon_at_held_surface (q : ℝ) (hq : 0 < q) (hne : q ^ 3 * (1 + 0 * q * tanh q) ≠ 0) :
    deriv (fun ep ↦ tanh q / (q ^ 3 * (1 + ep * q * tanh q))) 0 = (-(tanh q) ^ 2) / q ^ 2 := by
  have hder : HasDerivAt (fun ep ↦ tanh q / (q ^ 3 * (1 + ep * q * tanh q))) _ 0 :=
    (hasDerivAt_const _ (tanh q)).fun_div (((((hasDerivAt_id' _).mul_const q).mul_const (tanh q)).const_add 1).const_mul (q ^ 3)) (by positivity)
  rw [hder.deriv]
  field_simp
  ring

/-- For q > 0 and ε > 0, the early-time form 1/[q³(1 + εq)] of the transformed dose, in which tanh q is replaced by 1, equals 1/q³ − ε/q² + ε/[q(q + 1/ε)]. -/
theorem early_time_transformed_dose_partial_fractions (q ep : ℝ) (hq : 0 < q) (hep : 0 < ep) :
    1 / (q ^ 3 * (1 + ep * q)) = 1 / q ^ 3 - ep / q ^ 2 + ep / (q * (q + 1 / ep)) := by
  field_simp
  ring

end LaserDopingOfSiliconWithFinite
